import Mathlib

/-!
# Least wiring damage and minimum anneal temperature for stacked tiers

Tiers are built one after another above finished wiring. Each tier gets one isothermal anneal, at the same absolute temperature th for all, which also heats the wiring. The wanted process and the wiring damage are first-order and irreversible, with Arrhenius rates of prefactors a and b. The activation energy of the wanted process minus that of the damage, divided by the Boltzmann constant, is d > 0. Each anneal lasts just long enough to reach the progress x = −ln(1 − f), where f is the required converted fraction. The number of tiers m is treated as a continuous variable. Accumulated damage means −ln u, where u is the intact fraction of the wiring after all anneals; its least value is (m·x·b/a)·exp(d/th). With Q the largest allowed accumulated damage, g = Q·a/(x·b). For g > m, the minimum anneal temperature is d/ln(g/m).
-/

open Real

namespace LeastWiringDamageAndMinimumAnneal

/-- The derivative of the logarithm of the least accumulated damage with respect to the anneal temperature th is −d/th². -/
theorem deriv_log_least_damage_wrt_temperature (a b x m d th : ℝ) (ha : 0 < a) (hb : 0 < b) (hx : 0 < x) (hm : 0 < m) (hd : 0 < d)
    (hth : 0 < th) :
    deriv (fun th ↦ log (m * x * b / a * exp (d / th))) th = (-d) / th ^ 2 := by
  have hder : HasDerivAt (fun th ↦ log (m * x * b / a * exp (d / th))) _ th :=
    (((hasDerivAt_const _ d).fun_div (hasDerivAt_id' _) (by positivity)).exp.const_mul (m * x * b / a)).log (by positivity)
  rw [hder.deriv]
  field_simp
  ring

/-- The derivative of the minimum anneal temperature with respect to the number of tiers m, at fixed g and d, is the square of the minimum temperature divided by m·d. -/
theorem deriv_minimum_temperature_wrt_tier_number (m d g : ℝ) (hm : 0 < m) (hd : 0 < d) (hg : 0 < g) (hne : log (g / m) ≠ 0) :
    deriv (fun m ↦ d / log (g / m)) m = (d / log (g / m)) ^ 2 / (m * d) := by
  have hder : HasDerivAt (fun m ↦ d / log (g / m)) _ m :=
    (hasDerivAt_const _ d).fun_div (((hasDerivAt_const _ g).fun_div (hasDerivAt_id' _) (by positivity)).log (by positivity)) hne
  rw [hder.deriv]
  field_simp
  ring

end LeastWiringDamageAndMinimumAnneal
